import Mathlib

/-!
# Logarithmic discharge of a gain-cell storage node

A storage node of constant capacitance cs, written to voltage v0, discharges solely through a transistor held below threshold. The threshold falls by gg per unit drain voltage; nph is the slope factor times the thermal voltage φₜ, and vs = nph/gg. Replacing the drain factor 1 − exp(−x), where x = V/φₜ, by one, the leakage at node voltage V is I(V) = i0·exp(V/vs), so i0 is the leakage extrapolated to V = 0.

Charge balance then gives the logarithmic law V = v0 − vs·ln(1 + ta1), taken here as given. The reduced time is ta1 = tt/t₀, where tt is the time since writing and t₀ = cs·vs/(i0·exp(v0/vs)). The theorems compute derivatives of this law and the relative excess of the reciprocal drain factor over one. In the statements, log is the natural logarithm.
-/

open Real

namespace LogarithmicDischargeOfAGainCell

/-- Along the logarithmic law, the discharge current −cs·dV/dtt equals the initial leakage i0·exp(v0/vs) divided by 1 + tt/t₀. -/
theorem discharge_current_along_logarithmic_law (v0 vs cs i0 tt : ℝ) (hv0 : 0 < v0) (hvs : 0 < vs) (hcs : 0 < cs) (hi0 : 0 < i0)
    (htt : 0 < tt) :
    (-cs) * deriv (fun tt ↦ v0 - vs * log (1 + tt * i0 * exp (v0 / vs) / (cs * vs))) tt = i0 * exp (v0 / vs) / (1 + tt * i0 * exp (v0 / vs) / (cs * vs)) := by
  have hder : HasDerivAt (fun tt ↦ v0 - vs * log (1 + tt * i0 * exp (v0 / vs) / (cs * vs))) _ tt :=
    (((((((hasDerivAt_id' _).mul_const i0).mul_const (exp (v0 / vs))).div_const (cs * vs)).const_add 1).log (by positivity)).const_mul vs).const_sub v0
  rw [hder.deriv]
  field_simp

/-- For positive x = V/φₜ, the reciprocal of the drain factor 1 − exp(−x) exceeds one by 1/(exp(x) − 1). -/
theorem reciprocal_drain_factor_excess (x : ℝ) (hx : 0 < x) (hne : 1 - exp (-x) ≠ 0) (hne1 : exp x - 1 ≠ 0) :
    1 / (1 - exp (-x)) - 1 = 1 / (exp x - 1) := by
  simp only [Real.exp_add, Real.exp_sub, Real.exp_neg]
  field_simp
  ring

/-- At fixed time tt, the derivative of the logarithmic law with respect to the written level v0, including the dependence of t₀ on v0, is 1/(1 + tt/t₀). -/
theorem node_voltage_sensitivity_to_written_level (v0 vs cs i0 tt : ℝ) (hv0 : 0 < v0) (hvs : 0 < vs) (hcs : 0 < cs) (hi0 : 0 < i0)
    (htt : 0 < tt) :
    deriv (fun v0 ↦ v0 - vs * log (1 + tt * i0 * exp (v0 / vs) / (cs * vs))) v0 = 1 / (1 + tt * i0 * exp (v0 / vs) / (cs * vs)) := by
  have hder : HasDerivAt (fun v0 ↦ v0 - vs * log (1 + tt * i0 * exp (v0 / vs) / (cs * vs))) _ v0 :=
    (hasDerivAt_id' _).fun_sub (((((((hasDerivAt_id' _).div_const vs).exp.const_mul (tt * i0)).div_const (cs * vs)).const_add 1).log (by positivity)).const_mul vs)
  rw [hder.deriv]
  field_simp
  ring

/-- Along the logarithmic law, the rate of voltage loss per decade of time, −ln 10·ta1·dV/dta1, equals (S/gg)·ta1/(1 + ta1), where S = nph·ln 10 is the subthreshold swing. -/
theorem voltage_loss_per_decade_of_time (v0 gg nph ta1 : ℝ) (hv0 : 0 < v0) (hgg : 0 < gg) (hnph : 0 < nph) (hta1 : 0 < ta1) :
    (-log 10) * ta1 * deriv (fun ta1 ↦ v0 - nph / gg * log (1 + ta1)) ta1 = nph * log 10 / gg * ta1 / (1 + ta1) := by
  have hder : HasDerivAt (fun ta1 ↦ v0 - nph / gg * log (1 + ta1)) _ ta1 :=
    ((((hasDerivAt_id' _).const_add 1).log (by positivity)).const_mul (nph / gg)).const_sub v0
  rw [hder.deriv]
  ring

end LogarithmicDischargeOfAGainCell
